import Mathlib

/-!
# Crystalline fraction of a quenched melt: cooling rate and film thickness

A melt cools at constant rate q through a temperature window. Nuclei of zero size appear independently at random and grow isotropically, with nucleation rate and growth speed depending only on temperature. The final bulk crystalline fraction is X = 1 − exp(−Y), with Y = (qc/q)⁴, where qc is the cooling rate giving Y = 1.

In a slab of thickness hh whose faces neither nucleate crystal nor alter growth, only the part of each growth sphere inside the slab counts. Here rr is the final radius of a sphere growing unimpeded. Its volume inside the slab, averaged over the depth of its centre, is V̄ = 4π·rr³/3 − π·rr⁴/(2·hh) for rr ≤ hh (small-radius form) and V̄ = π·rr²·hh − π·hh³/6 for rr ≥ hh (large-radius form). These expressions for X and V̄ are taken as given; q, qc, rr and hh are positive.
-/

open Real

namespace CrystallineFractionOfAQuenchedMelt

/-- The negative slope of the crystalline fraction against the logarithm of the cooling rate, −q·dX/dq, equals 4Y·exp(−Y), where Y = (qc/q)⁴. -/
theorem crystalline_fraction_slope_in_log_cooling_rate (q qc : ℝ) (hq : 0 < q) (hqc : 0 < qc) :
    (-q) * deriv (fun q ↦ 1 - exp (-(qc / q) ^ 4)) q = 4 * (qc / q) ^ 4 * exp (-(qc / q) ^ 4) := by
  have hder : HasDerivAt (fun q ↦ 1 - exp (-(qc / q) ^ 4)) _ q :=
    (((hasDerivAt_const _ qc).fun_div (hasDerivAt_id' _) (by positivity)).fun_pow 4).fun_neg.exp.const_sub 1
  rw [hder.deriv]
  grind

/-- The small-radius form of the averaged volume inside the slab, minus the large-radius form at the same radius and thickness, equals π(hh − rr)³(hh + 3·rr)/(6·hh). -/
theorem small_radius_form_minus_large_radius_form (rr hh : ℝ) (hrr : 0 < rr) (hhh : 0 < hh) :
    4 * π * rr ^ 3 / 3 - π * rr ^ 4 / (2 * hh) - (π * rr ^ 2 * hh - π * hh ^ 3 / 6) = π * (hh - rr) ^ 3 * (hh + 3 * rr) / (6 * hh) := by
  field_simp
  ring

/-- At fixed thickness, the factor (hh − rr)³(hh + 3·rr) in the difference of the two volume forms has derivative −12·rr·(hh − rr)² with respect to the radius rr. -/
theorem radius_derivative_of_volume_difference_factor (rr hh : ℝ) (hrr : 0 < rr) (hhh : 0 < hh) :
    deriv (fun rr ↦ (hh - rr) ^ 3 * (hh + 3 * rr)) rr = (-12) * rr * (hh - rr) ^ 2 := by
  have hder : HasDerivAt (fun rr ↦ (hh - rr) ^ 3 * (hh + 3 * rr)) _ rr :=
    (((hasDerivAt_id' _).const_sub hh).fun_pow 3).fun_mul (((hasDerivAt_id' _).const_mul 3).const_add hh)
  rw [hder.deriv]
  ring

/-- At fixed thickness, the large-radius form of the averaged volume divided by rr³ has derivative −π·hh·(2·rr² − hh²)/(2·rr⁴) with respect to the radius rr. -/
theorem radius_derivative_of_large_radius_form_over_radius_cubed (rr hh : ℝ) (hrr : 0 < rr) (hhh : 0 < hh) :
    deriv (fun rr ↦ (π * rr ^ 2 * hh - π * hh ^ 3 / 6) / rr ^ 3) rr = (-π) * hh * (2 * rr ^ 2 - hh ^ 2) / (2 * rr ^ 4) := by
  have hder : HasDerivAt (fun rr ↦ (π * rr ^ 2 * hh - π * hh ^ 3 / 6) / rr ^ 3) _ rr :=
    (((((hasDerivAt_id' _).fun_pow 2).const_mul π).mul_const hh).sub_const (π * hh ^ 3 / 6)).fun_div ((hasDerivAt_id' _).fun_pow 3) (by positivity)
  rw [hder.deriv]
  field_simp
  ring

end CrystallineFractionOfAQuenchedMelt
